import Mathlib

/-!
# Prefactor of the phonon scattering rate of holes in a monolayer

A hole in a semiconductor monolayer of area AA is scattered by a harmonic phonon mode of angular frequency ww into gg equivalent valleys. In each valley it enters one non-degenerate, isotropic parabolic branch of effective mass mm. The energy ee of the final hole state is counted from the start of that branch, positive into the band. The monolayer has the mass rr per area, and hb is the reduced Planck constant ħ. The coupling is linear in the phonon's normal coordinate, and DD is the constant modulus of its electronic matrix element, an energy per length. The rate follows from Fermi's golden rule with unoccupied final hole states. The prefactor considered here leaves out the phonon occupation factors, N for absorption and N + 1 for emission.
-/

open Real

namespace PrefactorOfThePhononScatteringRate

/-- The number of states in one branch of one valley up to the energy ee is AA·κ²/(4π), with κ² = 2·mm·ee/ħ². Its derivative with respect to ee, the density of states, is AA·mm/(2πħ²). -/
theorem deriv_state_count_eq_density_of_states (hb AA mm ee : ℝ) (hhb : 0 < hb) (hAA : 0 < AA) (hmm : 0 < mm) (hee : 0 < ee) :
    deriv (fun ee ↦ AA * (2 * mm * ee / hb ^ 2) / (4 * π)) ee = AA * mm / (2 * π * hb ^ 2) := by
  have hder : HasDerivAt (fun ee ↦ AA * (2 * mm * ee / hb ^ 2) / (4 * π)) _ ee :=
    ((((hasDerivAt_id' _).const_mul (2 * mm)).div_const (hb ^ 2)).const_mul AA).div_const (4 * π)
  rw [hder.deriv]
  ring

/-- The product of 2π/ħ, the squared matrix element without its phonon occupation factor, ħ·DD²/(2·rr·AA·ww), and the density of final states in gg valleys equals gg·mm·DD²/(2ħ²·rr·ww). The area AA cancels. -/
theorem golden_rule_product_eq_rate_prefactor (hb rr ww AA mm DD gg : ℝ) (hhb : 0 < hb) (hrr : 0 < rr) (hww : 0 < ww) (hAA : 0 < AA)
    (hmm : 0 < mm) (hDD : 0 < DD) (hgg : 0 < gg) :
    2 * π / hb * (hb * DD ^ 2 / (2 * rr * AA * ww)) * (gg * AA * mm / (2 * π * hb ^ 2)) = gg * mm * DD ^ 2 / (2 * hb ^ 2 * rr * ww) := by
  field_simp

end PrefactorOfThePhononScatteringRate
